import Mathlib

/-!
# Dissociation degree of a diatomic gas with wall recombination

A well-stirred chamber is fed with molecules X₂. Electron impact splits each molecule into two neutral atoms, and atoms lost at the wall return in pairs as X₂. The pump removes atoms and molecules with the same frequency, and no other reactions make or consume them.

Here a is the dissociation frequency of a molecule, k the frequency with which a free atom is lost by wall recombination, and g the pump removal frequency of a particle. The feed supplies q molecules per unit volume and time. The density of X nuclei in the neutral gas, free and bound, is w, and u is the fraction of these nuclei present as free atoms, the dissociation degree. In the steady state this degree is a / (a + k + g).
-/

open Real

namespace DissociationDegreeOfADiatomicGas

/-- The rate of change of the dissociation degree u, formed by the quotient rule from the balances of free atoms and of all nuclei, equals a(1 − u) − ku − 2qu/w. The pump terms cancel. -/
theorem dissociation_degree_rate_without_pump_term (a k g q u w : ℝ) (ha : 0 < a) (hk : 0 < k) (hg : 0 < g) (hq : 0 < q) (hu : 0 < u)
    (hw : 0 < w) :
    (a * (w - u * w) - k * u * w - g * u * w) / w - u * (2 * q - g * w) / w = a * (1 - u) - k * u - 2 * q * u / w := by
  field_simp
  ring

/-- At fixed k and g, the logarithmic derivative of the steady-state dissociation degree with respect to the logarithm of the dissociation frequency a equals one minus that degree. -/
theorem log_slope_of_steady_dissociation_degree (a k g : ℝ) (ha : 0 < a) (hk : 0 < k) (hg : 0 < g) :
    a * deriv (fun a ↦ log (a / (a + k + g))) a = 1 - a / (a + k + g) := by
  have hder : HasDerivAt (fun a ↦ log (a / (a + k + g))) _ a :=
    ((hasDerivAt_id' _).fun_div (((hasDerivAt_id' _).add_const k).add_const g) (by positivity)).log (by positivity)
  rw [hder.deriv]
  field_simp

end DissociationDegreeOfADiatomicGas
